import Mathlib

/-!
# The Lam–Platzman correction: uniform-gas factors and correlation kinetic energy in a model metal

The Lam–Platzman correction to a Kohn–Sham momentum density and Compton profile treats electrons locally as a uniform, spin-unpolarised gas (Hartree atomic units). pf is its Fermi momentum, ρ = pf³/(3π²) its density, and rs its density parameter. With lengths in units of rs, the Hamiltonian is x/rs² + s/rs; real numbers x and s stand for the scaled kinetic and interaction operators. The kinetic term is multiplied by 1+a (1+y in the scaling identity). Per electron, the exchange energy is −Cx/rs, the assumed correlation energy is −Aa·ln(1+Bb/rs), and their sum is e_xc. The correlation kinetic energy per electron is tt in general and tcs = Aa·[ln(1+Bb/rs) − Bb/(rs+Bb)] in this model. The assumed occupation change is −w below pf, with a tail proportional to momentum⁻⁸ above; sum rules give w = 15·tt/(8·pf²). All variables except a are positive.
-/

open Real

namespace TheLamPlatzmanCorrectionUniformGas

/-- The number of plane-wave states per electron and per unit volume of momentum space, 2/((2π)³ρ) with both spins counted, equals 3/(4π·pf³). -/
theorem plane_wave_states_per_electron (pf : ℝ) (hpf : 0 < pf) :
    2 / ((2 * π) ^ 3 * (pf ^ 3 / (3 * π ^ 2))) = 3 / (4 * π * pf ^ 3) := by
  field_simp
  ring

/-- The density times the number of states per electron and per unit momentum volume, 3/(4π·pf³), equals 1/(4π³) for every Fermi momentum. -/
theorem density_times_states_per_electron (pf : ℝ) (hpf : 0 < pf) :
    pf ^ 3 / (3 * π ^ 2) * 3 / (4 * π * pf ^ 3) = 1 / (4 * π ^ 3) := by
  field_simp

/-- For positive numbers, multiplying the kinetic term of x/rs² + s/rs by 1+y gives the same result as evaluating the unmodified expression at rs/(1+y) and dividing by 1+y. -/
theorem kinetic_scaling_as_rescaled_density_parameter (x y s rs : ℝ) (hx : 0 < x) (hy : 0 < y) (hs : 0 < s) (hrs : 0 < rs) :
    (1 + y) * x / rs ^ 2 + s / rs = (x / (rs / (1 + y)) ^ 2 + s / (rs / (1 + y))) / (1 + y) := by
  field_simp

/-- In the model, the derivative of the scaled exchange–correlation energy e_xc(rs/(1+a))/(1+a) with respect to a at a = 0 equals tcs, which does not contain the exchange coefficient Cx. -/
theorem scaled_xc_energy_derivative_eq_correlation_kinetic_energy (rs Aa Bb Cx tcs : ℝ) (hrs : 0 < rs) (hAa : 0 < Aa) (hBb : 0 < Bb) (hCx : 0 < Cx)
    (etcs : tcs = Aa * (log (1 + Bb / rs) - Bb / (rs + Bb))) :
    deriv (fun a ↦ ((-Cx) * (1 + a) / rs - Aa * log (1 + Bb * (1 + a) / rs)) / (1 + a)) 0 = tcs := by
  subst etcs
  have hder : HasDerivAt (fun a ↦ ((-Cx) * (1 + a) / rs - Aa * log (1 + Bb * (1 + a) / rs)) / (1 + a)) _ 0 :=
    (((((hasDerivAt_id' _).const_add 1).const_mul (-Cx)).div_const rs).fun_sub (((((((hasDerivAt_id' _).const_add 1).const_mul Bb).div_const rs).const_add 1).log (by positivity)).const_mul Aa)).fun_div ((hasDerivAt_id' _).const_add 1) (by positivity)
  rw [hder.deriv]
  field_simp
  ring

/-- In the model, −d(rs·e_xc)/drs equals the correlation kinetic energy per electron tcs. -/
theorem correlation_kinetic_energy_eq_neg_deriv_rs_mul_xc_energy (rs Aa Bb Cx tcs : ℝ) (hrs : 0 < rs) (hAa : 0 < Aa) (hBb : 0 < Bb) (hCx : 0 < Cx)
    (etcs : tcs = Aa * (log (1 + Bb / rs) - Bb / (rs + Bb))) :
    -deriv (fun rs ↦ rs * ((-Cx) / rs - Aa * log (1 + Bb / rs))) rs = tcs := by
  subst etcs
  have hder : HasDerivAt (fun rs ↦ rs * ((-Cx) / rs - Aa * log (1 + Bb / rs))) _ rs :=
    (hasDerivAt_id' _).fun_mul (((hasDerivAt_const _ (-Cx)).fun_div (hasDerivAt_id' _) (by positivity)).fun_sub (((((hasDerivAt_const _ Bb).fun_div (hasDerivAt_id' _) (by positivity)).const_add 1).log (by positivity)).const_mul Aa))
  rw [hder.deriv]
  field_simp
  ring

/-- The model's correlation kinetic energy per electron satisfies rs·d(tcs)/drs = −Aa·(Bb/(rs+Bb))². -/
theorem rs_mul_deriv_correlation_kinetic_energy (rs Aa Bb : ℝ) (hrs : 0 < rs) (hAa : 0 < Aa) (hBb : 0 < Bb) :
    rs * deriv (fun rs ↦ Aa * (log (1 + Bb / rs) - Bb / (rs + Bb))) rs = (-Aa) * (Bb / (rs + Bb)) ^ 2 := by
  have hder : HasDerivAt (fun rs ↦ Aa * (log (1 + Bb / rs) - Bb / (rs + Bb))) _ rs :=
    (((((hasDerivAt_const _ Bb).fun_div (hasDerivAt_id' _) (by positivity)).const_add 1).log (by positivity)).fun_sub ((hasDerivAt_const _ Bb).fun_div ((hasDerivAt_id' _).add_const Bb) (by positivity))).const_mul Aa
  rw [hder.deriv]
  field_simp
  ring

/-- In the model, the derivative of rs²·tcs with respect to rs equals rs·[2·tcs − Aa·(Bb/(rs+Bb))²]. -/
theorem deriv_rs_sq_mul_correlation_kinetic_energy (rs Aa Bb tcs : ℝ) (hrs : 0 < rs) (hAa : 0 < Aa) (hBb : 0 < Bb)
    (etcs : tcs = Aa * (log (1 + Bb / rs) - Bb / (rs + Bb))) :
    deriv (fun rs ↦ rs ^ 2 * (Aa * (log (1 + Bb / rs) - Bb / (rs + Bb)))) rs = rs * (2 * tcs - Aa * (Bb / (rs + Bb)) ^ 2) := by
  subst etcs
  have hder : HasDerivAt (fun rs ↦ rs ^ 2 * (Aa * (log (1 + Bb / rs) - Bb / (rs + Bb)))) _ rs :=
    ((hasDerivAt_id' _).fun_pow 2).fun_mul ((((((hasDerivAt_const _ Bb).fun_div (hasDerivAt_id' _) (by positivity)).const_add 1).log (by positivity)).fun_sub ((hasDerivAt_const _ Bb).fun_div ((hasDerivAt_id' _).add_const Bb) (by positivity))).const_mul Aa)
  rw [hder.deriv]
  field_simp
  ring

/-- With the depletion w = 15·tt/(8·pf²), the local prefactor 3ρw/(2·pf) of the Compton profile correction equals 15·tt/(16π²). -/
theorem compton_correction_prefactor (pf tt : ℝ) (hpf : 0 < pf) (htt : 0 < tt) :
    3 * (pf ^ 3 / (3 * π ^ 2)) * (15 * tt / (8 * pf ^ 2)) / (2 * pf) = 15 * tt / (16 * π ^ 2) := by
  field_simp
  ring

end TheLamPlatzmanCorrectionUniformGas
